import Mathlib

/-!
# Error of the kill ratio for clustered defects with incomplete capture

An inspection of image-sensor dies captures each defect with probability g, and each defect kills its die with probability k, independently of capture and of all other defects. There are no false captures and no other causes of failure. The number of defects on a die is Poisson distributed about an intensity that varies from die to die by a gamma distribution with mean L and shape a. The kill ratio Kf is 1 minus the yield of dies with one captured defect divided by the yield of dies with none. Bf is its error, the kill ratio minus the true kill probability k. rf is the increase in the mean number of missed defects on a die with each further captured defect. The closed forms of Kf, Bf and rf enter as hypotheses.
-/

open Real

namespace ErrorOfTheKillRatioFor

/-- The kill ratio Kf = 1 − (1 − k)(a + gL)/(a + gL + k(1 − g)L) differs from the true kill probability k by Bf = k(1 − k)(1 − g)/(a/L + k + (1 − k)g). -/
theorem kill_ratio_sub_kill_probability_eq_error (L a g k Bf Kf : ℝ) (hL : 0 < L) (ha : 0 < a) (hg : 0 < g) (hk : 0 < k)
    (hne : a / L + k + (1 - k) * g ≠ 0) (hne1 : a + g * L + k * (1 - g) * L ≠ 0)
    (eBf : Bf = k * (1 - k) * (1 - g) / (a / L + k + (1 - k) * g))
    (eKf : Kf = 1 - (1 - k) * (a + g * L) / (a + g * L + k * (1 - g) * L)) :
    Kf - k = Bf := by
  subst eKf eBf
  grind

/-- The error of the kill ratio can be written with the kill probability k and the increase rf in mean missed defects per further capture alone, as Bf = k(1 − k)rf/(1 + k·rf). -/
theorem error_eq_in_terms_of_missed_defects_per_capture (L a g k Bf rf : ℝ) (hL : 0 < L) (ha : 0 < a) (hg : 0 < g) (hk : 0 < k)
    (hne : a / L + k + (1 - k) * g ≠ 0) (hne1 : 1 + k * rf ≠ 0)
    (eBf : Bf = k * (1 - k) * (1 - g) / (a / L + k + (1 - k) * g))
    (erf : rf = (1 - g) / (a / L + g)) :
    Bf = k * (1 - k) * rf / (1 + k * rf) := by
  subst erf eBf
  field_simp
  ring

end ErrorOfTheKillRatioFor
